import Mathlib

/-!
# Random telegraph noise of one oxide trap: occupation probability and spectrum

One oxide trap in a pMOSFET at constant bias and temperature captures and emits a hole, and the drain current magnitude is lower by ΔI while the trap is occupied. Dwell times are independent and exponentially distributed, jumps are instantaneous, and the process is stationary.

In the theorems, a > 0 is the mean capture time (mean dwell time in the empty state) and b > 0 is the mean emission time (mean dwell time in the occupied state). Ks = 1/a + 1/b is the relaxation rate and ps = b/(a + b) is the mean occupancy. Ps = ps + (1 − ps)·exp(−Ks·t) is the probability that a trap occupied at time zero is occupied at time t. The one-sided current noise spectrum at frequency f, divided by ΔI², is taken from the Wiener–Khinchin theorem as 4·ps·(1 − ps)·Ks/(Ks² + (2πf)²).
-/

open Real

namespace RandomTelegraphNoiseOfOneOxide

/-- For t > 0, the occupation probability Ps = ps + (1 − ps)·exp(−Ks·t) satisfies the rate equation of emission and capture, dPs/dt = −Ps/b + (1 − Ps)/a. -/
theorem occupation_probability_satisfies_rate_equation (a b t Ks ps Ps : ℝ) (ha : 0 < a) (hb : 0 < b) (ht : 0 < t) (eKs : Ks = 1 / a + 1 / b)
    (eps : ps = b / (a + b)) (ePs : Ps = ps + (1 - ps) * exp ((-Ks) * t)) :
    deriv (fun t ↦ b / (a + b) + (1 - b / (a + b)) * exp ((-(1 / a + 1 / b)) * t)) t = (-Ps) / b + (1 - Ps) / a := by
  subst ePs eps eKs
  have hder : HasDerivAt (fun t ↦ b / (a + b) + (1 - b / (a + b)) * exp ((-(1 / a + 1 / b)) * t)) _ t :=
    (((hasDerivAt_id' _).const_mul (-(1 / a + 1 / b))).exp.const_mul (1 - b / (a + b))).const_add (b / (a + b))
  rw [hder.deriv]
  field_simp
  ring

/-- The occupation probability b/(a + b) + (1 − b/(a + b))·exp(−(1/a + 1/b)·t) equals 1 at t = 0. -/
theorem occupation_probability_initially_one (a b : ℝ) (ha : 0 < a) (hb : 0 < b) :
    b / (a + b) + (1 - b / (a + b)) * exp ((-(1 / a + 1 / b)) * 0) = 1 := by
  norm_num

/-- For f > 0, the Lorentzian expression 4·ps·(1 − ps)·Ks/(Ks² + (2πf)²) for the noise spectrum divided by ΔI² equals 4/((a + b)·(Ks² + (2πf)²)). -/
theorem lorentzian_spectrum_in_terms_of_dwell_times (a b f Ks ps : ℝ) (ha : 0 < a) (hb : 0 < b) (hf : 0 < f) (eKs : Ks = 1 / a + 1 / b)
    (eps : ps = b / (a + b)) :
    4 * ps * (1 - ps) * Ks / (Ks ^ 2 + (2 * π * f) ^ 2) = 4 / ((a + b) * (Ks ^ 2 + (2 * π * f) ^ 2)) := by
  subst eps eKs
  field_simp
  ring

end RandomTelegraphNoiseOfOneOxide
